import Mathlib

/-!
# Interlayer oscillation and gap-kernel prefactor in a quasi-one-dimensional superconductor

Conducting chains along x form a lattice with spacing b along y and layer spacing c along z. Unscattered electrons occupy two open Fermi sheets with velocities ±v_F along x and interlayer hopping t_c. A magnetic field B points along y.

On the +v_F sheet, the semiclassical orbit has k_z·c = p − w·t, where t is time, p is the initial value of k_z·c, and w = e·v_F·B·c/ħ, with electron charge −e. With lam = 2t_c/(ħ·w), the displacement along z from the orbit centre, in units of c, is lam·cos(p − w·t).

In the linearized gap equation, Vi is the strength of the local attraction, kT = k_B·T is the thermal energy, vv = ħ·v_F, and bc = b·c is the cross-sectional area per chain. The density of states per spin is N₀ = 1/(π·vv·bc), and the thermal length is ℓ = vv/(2π·kT).
-/

open Real

namespace InterlayerOscillationAndGapKernelPrefactor

/-- For positive lam, w, p and t, the time derivative of the interlayer displacement lam·cos(p − w·t) is lam·w·sin(p − w·t), the interlayer velocity in units of c per unit time. -/
theorem interlayer_velocity_of_oscillating_orbit (lam p w t : ℝ) (hlam : 0 < lam) (hp : 0 < p) (hw : 0 < w) (ht : 0 < t) :
    deriv (fun t ↦ lam * cos (p - w * t)) t = lam * w * sin (p - w * t) := by
  have hder : HasDerivAt (fun t ↦ lam * cos (p - w * t)) _ t :=
    (((hasDerivAt_id' _).const_mul w).const_sub p).cos.const_mul lam
  rw [hder.deriv]
  ring

/-- For positive vv, kT, Vi and bc, the prefactor Vi·kT/(bc·vv²) of the gap-equation kernel equals N₀·Vi/(2ℓ), with N₀ the density of states per spin and ℓ the thermal length. -/
theorem gap_kernel_prefactor_via_density_of_states_and_thermal_length (vv kT Vi bc : ℝ) (hvv : 0 < vv) (hkT : 0 < kT) (hVi : 0 < Vi) (hbc : 0 < bc) :
    Vi * kT / (bc * vv ^ 2) = Vi / (π * vv * bc) / 2 / (vv / (2 * π * kT)) := by
  field_simp

end InterlayerOscillationAndGapKernelPrefactor
